import Mathlib

/-!
# Error coefficients for locating two grounded plates from induced charges

Two infinite, grounded, perfectly conducting planes a distance L apart enclose a uniform dielectric. A point charge q at the fraction x of the gap above the lower plane induces the charge −qx on the upper one. The charge is placed at two error-free heights s₁ and s₂, with Δs = s₂ − s₁. The symbols p1 and p2 are the measured fractions −(charge on the upper plate)/q at these sites, taken as positive and different. With the lower plane at height s₀, p1 = (s₁ − s₀)/L and p2 = (s₂ − s₀)/L. Hence 1/(p2 − p1) is L/Δs, and −p1/(p2 − p1) is (s₀ − s₁)/Δs. Multiplying a derivative of either expression by p2 − p1 = Δs/L gives the corresponding derivative of L or s₀ divided by L, a first-order error coefficient. Each derivative holds the other fraction fixed.
-/

open Real

namespace ErrorCoefficientsForLocatingTwoGrounded

/-- The derivative of L/Δs = 1/(p2 − p1) with respect to p1, multiplied by p2 − p1, equals 1/(p2 − p1). This is the relative change of the plate separation per unit change of the first fraction. -/
theorem relative_separation_sensitivity_to_first_fraction (p1 p2 : ℝ) (hp1 : 0 < p1) (hp2 : 0 < p2) (hne : p2 - p1 ≠ 0) :
    deriv (fun p1 ↦ 1 / (p2 - p1)) p1 * (p2 - p1) = 1 / (p2 - p1) := by
  have hder : HasDerivAt (fun p1 ↦ 1 / (p2 - p1)) _ p1 :=
    (hasDerivAt_const _ 1).fun_div ((hasDerivAt_id' _).const_sub p2) hne
  rw [hder.deriv]
  field_simp
  ring

/-- The derivative of L/Δs = 1/(p2 − p1) with respect to p2, multiplied by p2 − p1, equals −1/(p2 − p1). This is the relative change of the plate separation per unit change of the second fraction. -/
theorem relative_separation_sensitivity_to_second_fraction (p1 p2 : ℝ) (hp1 : 0 < p1) (hp2 : 0 < p2) (hne : p2 - p1 ≠ 0) :
    deriv (fun p2 ↦ 1 / (p2 - p1)) p2 * (p2 - p1) = (-1) / (p2 - p1) := by
  have hder : HasDerivAt (fun p2 ↦ 1 / (p2 - p1)) _ p2 :=
    (hasDerivAt_const _ 1).fun_div ((hasDerivAt_id' _).sub_const p1) hne
  rw [hder.deriv]
  field_simp
  ring

/-- The derivative of (s₀ − s₁)/Δs = −p1/(p2 − p1) with respect to p1, multiplied by p2 − p1, equals −p2/(p2 − p1). This is the shift of the inferred lower plate position, in units of L, per unit change of the first fraction. -/
theorem lower_plate_position_sensitivity_to_first_fraction (p1 p2 : ℝ) (hp1 : 0 < p1) (hp2 : 0 < p2) (hne : p2 - p1 ≠ 0) :
    deriv (fun p1 ↦ (-p1) / (p2 - p1)) p1 * (p2 - p1) = (-p2) / (p2 - p1) := by
  have hder : HasDerivAt (fun p1 ↦ (-p1) / (p2 - p1)) _ p1 :=
    (hasDerivAt_id' _).fun_neg.fun_div ((hasDerivAt_id' _).const_sub p2) hne
  rw [hder.deriv]
  field_simp
  ring

/-- The derivative of (s₀ − s₁)/Δs = −p1/(p2 − p1) with respect to p2, multiplied by p2 − p1, equals p1/(p2 − p1). This is the shift of the inferred lower plate position, in units of L, per unit change of the second fraction. -/
theorem lower_plate_position_sensitivity_to_second_fraction (p1 p2 : ℝ) (hp1 : 0 < p1) (hp2 : 0 < p2) (hne : p2 - p1 ≠ 0) :
    deriv (fun p2 ↦ (-p1) / (p2 - p1)) p2 * (p2 - p1) = p1 / (p2 - p1) := by
  have hder : HasDerivAt (fun p2 ↦ (-p1) / (p2 - p1)) _ p2 :=
    (hasDerivAt_const _ (-p1)).fun_div ((hasDerivAt_id' _).sub_const p1) hne
  rw [hder.deriv]
  field_simp
  ring

end ErrorCoefficientsForLocatingTwoGrounded
